import Mathlib

/-!
# Ionic–covalent crossing of a metal–halogen pair: coupling, ionic dipole and isotope effect

The covalent and ionic curves of a pair MX cross at distance R_c. With constant overlap and coupling and a linear energy difference, the eigenstates mix strictly diabatic states through the angle θ = π/4 + arctan(2y/ww)/2, where y = R − R_c and ww is the crossing width. The nonadiabatic coupling is dθ/dy.

In the dipole theorem (units e = 4πε₀ = 1), x is the distance between the ions, aa their summed polarisability volume, and y an applied axial field. Each ion feels the field y − 1/x², so y·x + aa·(y − 1/x²)²/2 is minus the energy of the charges in the applied field and of polarisation, neglecting interaction between induced dipoles.

In the isotope theorem, x and aa are the masses of M and X. At fixed radial kinetic energy, the Landau–Zener exponent Γ is proportional to √μ, with reduced mass μ = x·aa/(x + aa).
-/

open Real

namespace IonicCovalentCrossingOfAMetal

/-- For a positive width ww, the derivative of the mixing angle with respect to the distance y from the crossing is the Lorentzian (ww/4)/(y² + ww²/4). -/
theorem mixing_angle_derivative_is_lorentzian (ww y : ℝ) (hww : 0 < ww) (hne : y ^ 2 + ww ^ 2 / 4 ≠ 0) :
    deriv (fun y ↦ π / 4 + arctan (2 * y / ww) / 2) y = ww / 4 / (y ^ 2 + ww ^ 2 / 4) := by
  have hder : HasDerivAt (fun y ↦ π / 4 + arctan (2 * y / ww) / 2) _ y :=
    ((((hasDerivAt_id' _).const_mul 2).div_const ww).arctan.div_const 2).const_add (π / 4)
  rw [hder.deriv]
  field_simp
  ring

/-- The derivative of minus the ion pair's energy with respect to the applied field y, at zero field, is x − aa/x²: the dipole of the charges less the induced dipoles. -/
theorem ionic_dipole_from_field_derivative (x aa : ℝ) (hx : 0 < x) (haa : 0 < aa) :
    deriv (fun y ↦ y * x + aa * (y - 1 / x ^ 2) ^ 2 / 2) 0 = x - aa / x ^ 2 := by
  have hder : HasDerivAt (fun y ↦ y * x + aa * (y - 1 / x ^ 2) ^ 2 / 2) _ 0 :=
    ((hasDerivAt_id' _).mul_const x).fun_add (((((hasDerivAt_id' _).sub_const (1 / x ^ 2)).fun_pow 2).const_mul aa).div_const 2)
  rw [hder.deriv]
  ring

/-- The derivative of half the logarithm of the reduced mass with respect to the metal mass x, at fixed halogen mass aa, is aa/(2x(x + aa)). -/
theorem half_log_reduced_mass_derivative (x aa : ℝ) (hx : 0 < x) (haa : 0 < aa) :
    deriv (fun x ↦ log (x * aa / (x + aa)) / 2) x = aa / (2 * x * (x + aa)) := by
  have hder : HasDerivAt (fun x ↦ log (x * aa / (x + aa)) / 2) _ x :=
    ((((hasDerivAt_id' _).mul_const aa).fun_div ((hasDerivAt_id' _).add_const aa) (by positivity)).log (by positivity)).div_const 2
  rw [hder.deriv]
  field_simp
  ring

end IonicCovalentCrossingOfAMetal
